import Mathlib

/-!
# Growth and relaxation time of oxygen precipitate nuclei in silicon

Dissolved oxygen in a silicon wafer forms precipitate nuclei, taken as unstrained spheres that exchange oxygen atoms with an ideal dilute solution, limited by diffusion. q is the radius of a nucleus, x the distance from its centre, and w the critical radius. dd is the oxygen diffusivity, co the concentration of dissolved oxygen far from the nucleus, cs the oxygen solubility, and el = ln(co/cs), so that co = cs·exp(el). cp is the number of oxygen atoms per unit volume of precipitate, ss the interface energy per area, and kt the Boltzmann constant times the temperature. The steady concentration profile around a nucleus that captures every arriving atom is taken as co·(1 − q/x). The dissolved concentration in equilibrium with a nucleus is taken as cs·exp(el·w/q). The relaxation time of the nucleation barrier is cp·w²/(dd·co·el), with w = 2·ss/(cp·kt·el).
-/

open Real

namespace GrowthAndRelaxationTimeOfOxygen

/-- For the steady profile co·(1 − q/x), the inward diffusion flow of oxygen through a sphere of radius x around the nucleus is 4π·q·dd·co, whatever the value of x. -/
theorem inward_oxygen_flow_same_at_every_distance (x q dd co : ℝ) (hx : 0 < x) (hq : 0 < q) (hdd : 0 < dd) (hco : 0 < co) :
    4 * π * x ^ 2 * dd * deriv (fun x ↦ co * (1 - q / x)) x = 4 * π * q * dd * co := by
  have hder : HasDerivAt (fun x ↦ co * (1 - q / x)) _ x :=
    (((hasDerivAt_const _ q).fun_div (hasDerivAt_id' _) (by positivity)).const_sub 1).const_mul co
  rw [hder.deriv]
  field_simp
  ring

/-- The growth rate of the nucleus radius, dd·cs·(exp(el) − exp(el·w/q))/(cp·q), has the derivative dd·cs·exp(el)·el/(cp·w²) with respect to the radius q at the critical radius w. This is the reciprocal of the relaxation time. -/
theorem deriv_radius_growth_rate_at_critical_radius (w el cp dd cs : ℝ) (hw : 0 < w) (hel : 0 < el) (hcp : 0 < cp) (hdd : 0 < dd)
    (hcs : 0 < cs) :
    deriv (fun q ↦ dd * cs * (exp el - exp (el * w / q)) / (cp * q)) w = dd * cs * exp el * el / (cp * w ^ 2) := by
  have hder : HasDerivAt (fun q ↦ dd * cs * (exp el - exp (el * w / q)) / (cp * q)) _ w :=
    ((((hasDerivAt_const _ (el * w)).fun_div (hasDerivAt_id' _) (by positivity)).exp.const_sub (exp el)).const_mul (dd * cs)).fun_div ((hasDerivAt_id' _).const_mul cp) (by positivity)
  rw [hder.deriv]
  field_simp
  ring

/-- With the critical radius 2·ss/(cp·kt·el) inserted, the relaxation time becomes 4·ss²/(cp·kt²·dd·co·el³). -/
theorem relaxation_time_with_critical_radius_inserted (el ss cp kt dd co : ℝ) (hel : 0 < el) (hss : 0 < ss) (hcp : 0 < cp) (hkt : 0 < kt)
    (hdd : 0 < dd) (hco : 0 < co) :
    cp * (2 * ss / (cp * kt * el)) ^ 2 / (dd * co * el) = 4 * ss ^ 2 / (cp * kt ^ 2 * dd * co * el ^ 3) := by
  field_simp
  ring

end GrowthAndRelaxationTimeOfOxygen
